import Mathlib

/-!
# One-phonon transitions in spin-lattice relaxation

Sound waves in an isotropic elastic crystal drive transitions between two spin levels ħΩ apart, treated by Fermi's golden rule. The phonons are in equilibrium at temperature T, and the spins share a spin temperature T_s. The downward and upward rates are Γ(n̄ + 1) and Γn̄, with n̄ the Bose occupation number and Γ a common prefactor.

In the first theorem, hb is ħ, ro the mass density, Om the angular frequency Ω, vv the sound speed of one phonon branch and U the crystal volume, so Om/vv is the wave number.

In the second, y = ħΩ/(kT) and q = ħΩ/(kT_s), with k Boltzmann's constant. Thus n̄ = 1/(exp y − 1), and exp(−q) is the ratio of the upper to the lower level's population.
-/

open Real

namespace OnePhononTransitionsInSpinLattice

/-- The product of the golden-rule factor 2π/ħ², the squared one-phonon strain amplitude (Ω/v)²ħ/(2ρUΩ) and the number of modes per unit angular frequency 4πU(Ω/v)²/((2π)³v) equals Ω³/(2πħρv⁵), where ρ is the mass density and v the sound speed. The crystal volume U cancels. -/
theorem golden_rule_prefactor_for_one_phonon_branch (hb ro Om vv U : ℝ) (hhb : 0 < hb) (hro : 0 < ro) (hOm : 0 < Om) (hvv : 0 < vv)
    (hU : 0 < U) :
    2 * π / hb ^ 2 * (Om / vv) ^ 2 * hb / (2 * ro * U * Om) * U * 4 * π * (Om / vv) ^ 2 / ((2 * π) ^ 3 * vv) = Om ^ 3 / (2 * π * hb * ro * vv ^ 5) := by
  field_simp
  ring

/-- The net downward flow of probability between the two levels, divided by Γ and by the lower level's population, is (n̄ + 1)exp(−q) − n̄. It equals n̄[exp(y − q) − 1]. -/
theorem net_downward_flow_between_two_spin_levels (q y : ℝ) (hq : 0 < q) (hy : 0 < y) (hne : exp y - 1 ≠ 0) :
    (1 / (exp y - 1) + 1) * exp (-q) - 1 / (exp y - 1) = (exp (y - q) - 1) / (exp y - 1) := by
  simp only [Real.exp_add, Real.exp_sub, Real.exp_neg]
  field_simp
  ring

end OnePhononTransitionsInSpinLattice
